import Mathlib

/-!
# Void growth by electromigration in a confined T-junction

Electromigration grows a void at the centre of a T-junction with three metal arms of length L, whose walls pass no atoms. Strains are small, and the hydrostatic stress σ is positive in tension. Kb is the metal's bulk modulus, Kc the wall stiffness, 1/B = 1/Kb + 1/Kc, and th the volume of atoms added per unit wire volume. eT is the thermal misfit strain; eE = GL/(2B) is the current-driven strain, where −G is the final stress gradient. A short void finally occupies the fraction eT + eE of the metal. z scales both strains. In the volume-slope theorem x = eE/eT, proportional to L; elsewhere x is the distance from the void divided by L. Stress spreads with diffusivity κ, and q² is the Laplace variable conjugate to the reduced time κt/L².
-/

open Real

namespace VoidGrowthByElectromigrationInA

/-- The stress σ = B(eT − th) satisfies the condition that the metal fills its enclosure, th + σ/Kb − eT = −σ/Kc. -/
theorem elastic_stress_satisfies_filling_condition (eT Kb Kc th : ℝ) (heT : 0 < eT) (hKb : 0 < Kb) (hKc : 0 < Kc) (hth : 0 < th) :
    th + (eT - th) / (1 / Kb + 1 / Kc) / Kb - eT = (-(eT - th)) / (1 / Kb + 1 / Kc) / Kc := by
  field_simp
  ring

/-- The final void volume, proportional to x(1 + x) with x = eE/eT when the arm length is varied, has the logarithmic slope (1 + 2x)/(1 + x). -/
theorem logarithmic_slope_of_final_void_volume (x : ℝ) (hx : 0 < x) :
    x * deriv (fun x ↦ log (x * (1 + x))) x = (1 + 2 * x) / (1 + x) := by
  have hder : HasDerivAt (fun x ↦ log (x * (1 + x))) _ x :=
    ((hasDerivAt_id' _).fun_mul ((hasDerivAt_id' _).const_add 1)).log (by positivity)
  rw [hder.deriv]
  field_simp
  ring

/-- With both strains scaled by z, the arm fraction taken by a void of finite length is φ = 1 − 2/(1 + z·eT + √((1 + z·eT)² + 4z·eE)). Its derivative with respect to z at z = 0 is the short-void fraction eT + eE. -/
theorem finite_void_fraction_first_order_in_strains (eT eE : ℝ) (heT : 0 < eT) (heE : 0 < eE)
    (hne : 1 + 0 * eT + √((1 + 0 * eT) ^ 2 + 4 * 0 * eE) ≠ 0) :
    deriv (fun z ↦ 1 - 2 / (1 + z * eT + √((1 + z * eT) ^ 2 + 4 * z * eE))) 0 = eT + eE := by
  have hder : HasDerivAt (fun z ↦ 1 - 2 / (1 + z * eT + √((1 + z * eT) ^ 2 + 4 * z * eE))) _ 0 :=
    ((hasDerivAt_const _ 2).fun_div ((((hasDerivAt_id' _).mul_const eT).const_add 1).fun_add ((((((hasDerivAt_id' _).mul_const eT).const_add 1).fun_pow 2).fun_add (((hasDerivAt_id' _).const_mul 4).mul_const eE)).sqrt (by positivity))) (by positivity)).const_sub 1
  rw [hder.deriv]
  simp
  ring

/-- Take s(x) = (eT/q²)(1 − cosh(q(1 − x))/cosh q) − 2eE·sinh(qx)/(q³ cosh q) as the Laplace transform of σ/B. At the void surface x = 0, the transformed added volume eT/q² − s equals eT/q², so s vanishes there. -/
theorem transformed_added_volume_at_void_surface (q eT eE : ℝ) (hq : 0 < q) (heT : 0 < eT) (heE : 0 < eE) :
    eT / q ^ 2 - (eT / q ^ 2 * (1 - cosh (q * (1 - 0)) / cosh q) - 2 * eE * sinh (q * 0) / (q ^ 3 * cosh q)) = eT / q ^ 2 := by
  simp only [Real.sinh_eq, Real.cosh_eq, Real.tanh_eq_sinh_div_cosh]
  field_simp
  ring

/-- At the closed end of an arm, x = 1, the derivative of the transformed stress s(x) with respect to x is −2eE/q², as the condition of zero atomic flux requires. -/
theorem transformed_stress_gradient_at_closed_end (q eT eE : ℝ) (hq : 0 < q) (heT : 0 < eT) (heE : 0 < eE) :
    deriv (fun x ↦ eT / q ^ 2 * (1 - cosh (q * (1 - x)) / cosh q) - 2 * eE * sinh (q * x) / (q ^ 3 * cosh q)) 1 = (-2) * eE / q ^ 2 := by
  have hder : HasDerivAt (fun x ↦ eT / q ^ 2 * (1 - cosh (q * (1 - x)) / cosh q) - 2 * eE * sinh (q * x) / (q ^ 3 * cosh q)) _ 1 :=
    ((((((hasDerivAt_id' _).const_sub 1).const_mul q).cosh.div_const (cosh q)).const_sub 1).const_mul (eT / q ^ 2)).fun_sub ((((hasDerivAt_id' _).const_mul q).sinh.const_mul (2 * eE)).div_const (q ^ 3 * cosh q))
  rw [hder.deriv]
  simp only [Real.sinh_eq, Real.cosh_eq, Real.tanh_eq_sinh_div_cosh]
  field_simp
  ring

end VoidGrowthByElectromigrationInA
